import Mathlib

/-!
# Para–ortho relaxation of hydrogen through the exchange H + H₂ → H₂ + H

Atom exchange interconverts para-hydrogen (even rotational number j) and ortho-hydrogen (odd j). Assume transition-state theory with sharp transmission, the Pauli principle, and a dilute gas with unpolarised nuclear spins, thermalised within each parity of j. The resulting conversion coefficients, taken as given here, are k(p→o) = 3k/(4(1+δ)) and k(o→p) = k/(4(1−δ)), where k is the exchange rate coefficient for labelled atoms.

The symbol dl is δ = (z_e − z_o)/(z_e + z_o), where z_e and z_o are the rotational partition sums over even and odd j, without spin weights. The symbols kp and ko are the first-order rates k(p→o)[H] and k(o→p)[H], with constant atom concentration [H]. The relaxation rate is 1/τ = kp + ko. Further, t is time, w is the initial para fraction, and fs is the para fraction at time t.
-/

open Real

namespace ParaOrthoRelaxationOfHydrogenThrough

/-- For positive w, t, kp and ko, the para fraction fs = ko/(kp + ko) + (w − ko/(kp + ko))·exp(−(kp + ko)t) has time derivative −kp·fs + ko·(1 − fs). -/
theorem exponential_relaxation_solves_para_fraction_rate_equation (w t kp ko fs : ℝ) (hw : 0 < w) (ht : 0 < t) (hkp : 0 < kp) (hko : 0 < ko)
    (efs : fs = ko / (kp + ko) + (w - ko / (kp + ko)) * exp ((-(kp + ko)) * t)) :
    deriv (fun t ↦ ko / (kp + ko) + (w - ko / (kp + ko)) * exp ((-(kp + ko)) * t)) t = (-kp) * fs + ko * (1 - fs) := by
  subst efs
  have hder : HasDerivAt (fun t ↦ ko / (kp + ko) + (w - ko / (kp + ko)) * exp ((-(kp + ko)) * t)) _ t :=
    (((hasDerivAt_id' _).const_mul (-(kp + ko))).exp.const_mul (w - ko / (kp + ko))).const_add (ko / (kp + ko))
  rw [hder.deriv]
  field_simp
  ring

/-- For δ > 0 and δ ≠ 1, the conversion coefficients in units of k, 3/(4(1+δ)) and 1/(4(1−δ)), add up to (1 − δ/2)/(1 − δ²). This sum is the relaxation rate 1/τ in units of k[H]. -/
theorem sum_of_conversion_coefficients_in_units_of_k (dl : ℝ) (hdl : 0 < dl) (hne : 4 * (1 - dl) ≠ 0) (hne1 : 1 - dl ^ 2 ≠ 0) :
    3 / (4 * (1 + dl)) + 1 / (4 * (1 - dl)) = (1 - dl / 2) / (1 - dl ^ 2) := by
  grind

/-- For δ > 0 and nonzero denominators, the equilibrium para fraction k(o→p)/(k(p→o) + k(o→p)), formed from the given conversion coefficients, equals (1 + δ)/(4 − 2δ). -/
theorem equilibrium_para_fraction_in_terms_of_delta (dl : ℝ) (hdl : 0 < dl) (hne : 3 / (4 * (1 + dl)) + 1 / (4 * (1 - dl)) ≠ 0)
    (hne1 : 4 * (1 - dl) ≠ 0) (hne2 : 4 - 2 * dl ≠ 0) :
    1 / (4 * (1 - dl)) / (3 / (4 * (1 + dl)) + 1 / (4 * (1 - dl))) = (1 + dl) / (4 - 2 * dl) := by
  grind

end ParaOrthoRelaxationOfHydrogenThrough
